import Mathlib

/-!
# Reflection of a scalar X-ray wave at a flat substrate

A scalar, monochromatic plane X-ray wave falls from vacuum onto a homogeneous, semi-infinite substrate with a sharp, flat surface. In the theorems, b is the wavenumber normal to the surface in vacuum and t is the normal wavenumber inside the substrate. Both are taken real and positive, which corresponds to a non-absorbing substrate and a glancing angle above the critical angle. They are related by b² − t² = uₛ, where uₛ = k²(1 − n²) is the substrate's scattering potential, k the vacuum wavenumber and n the refractive index. For unit incident amplitude and reflected amplitude r, continuity of the wave at the surface makes the transmitted amplitude 1 + r. Continuity of its normal derivative then requires b(1 − r) = t(1 + r). The quotient (b − t)/(b + t) is the Fresnel reflection coefficient r.
-/

open Real

namespace ReflectionOfAScalarXRay

/-- For positive normal wavenumbers b and t, the reflection coefficient r = (b − t)/(b + t) satisfies b(1 − r) = t(1 + r), the matching condition for the normal derivative of the wave at the surface. -/
theorem fresnel_coefficient_satisfies_derivative_matching (b t : ℝ) (hb : 0 < b) (ht : 0 < t) :
    b * (1 - (b - t) / (b + t)) = t * (1 + (b - t) / (b + t)) := by
  field_simp
  ring

/-- For positive normal wavenumbers b and t, the reflection coefficient (b − t)/(b + t) equals b² − t², which is the substrate potential uₛ, divided by (b + t)². -/
theorem fresnel_coefficient_eq_difference_of_squares_over_squared_sum (b t : ℝ) (hb : 0 < b) (ht : 0 < t) :
    (b - t) / (b + t) = (b ^ 2 - t ^ 2) / (b + t) ^ 2 := by
  field_simp
  ring

end ReflectionOfAScalarXRay
